import Mathlib

/-!
# Solute trapping at a solidification front of steps and terraces

A solidification front with a dilute solute advances at speed v, tilted by the angle q from its terraces. Its equally spaced steps, of height hh, move at speed v/sin q. They capture solute and host unselectively and exchange solute with the liquid in steady state. Each terrace site then exchanges solute at a first-order rate until it is buried after the time hh·cos q/v.

The diffusive speeds of steps and terraces are vl and vt; b0 = v/(vl·sin q) is the step speed over vl; k0 is the equilibrium partition coefficient. The liquid has the constant solute fraction cl, the solid just behind a step has c1, and t is the time since the step passed. The comments use kL = c1/cl, the partition coefficient k (the buried solid's solute fraction over cl), and the trapped fraction K = (k − k0)/(1 − k0).
-/

open Real

namespace SoluteTrappingAtASolidificationFront

/-- The ratio kL = (k0 + b0)/(1 + b0) satisfies the steady solute balance at a step, b0 − (kL − k0) = b0·kL: capture minus return to the liquid equals what the new solid carries away. -/
theorem step_ratio_satisfies_solute_balance (b0 k0 : ℝ) (hb0 : 0 < b0) (hk0 : 0 < k0) :
    b0 - ((k0 + b0) / (1 + b0) - k0) = b0 * (k0 + b0) / (1 + b0) := by
  field_simp
  ring

/-- The ratio kL = (k0 + b0)/(1 + b0) behind a step differs from the equilibrium value by kL − k0 = (1 − k0)·b0/(1 + b0). -/
theorem step_ratio_excess_over_equilibrium (b0 k0 : ℝ) (hb0 : 0 < b0) (hk0 : 0 < k0) :
    (k0 + b0) / (1 + b0) - k0 = (1 - k0) * b0 / (1 + b0) := by
  field_simp
  ring

/-- The terrace composition c(t) = k0·cl + (c1 − k0·cl)·exp(−vt·t/hh) satisfies the first-order exchange law dc/dt = −(vt/hh)·(c − k0·cl). -/
theorem exponential_relaxation_solves_terrace_exchange_law (t vt hh cl c1 k0 : ℝ) (ht : 0 < t) (hvt : 0 < vt) (hhh : 0 < hh) (hcl : 0 < cl)
    (hc1 : 0 < c1) (hk0 : 0 < k0) :
    deriv (fun t ↦ k0 * cl + (c1 - k0 * cl) * exp ((-vt) * t / hh)) t = (-(vt / hh)) * (k0 * cl + (c1 - k0 * cl) * exp ((-vt) * t / hh) - k0 * cl) := by
  have hder : HasDerivAt (fun t ↦ k0 * cl + (c1 - k0 * cl) * exp ((-vt) * t / hh)) _ t :=
    ((((hasDerivAt_id' _).const_mul (-vt)).div_const hh).exp.const_mul (c1 - k0 * cl)).const_add (k0 * cl)
  rw [hder.deriv]
  ring

/-- Letting the excess kL − k0 left by a step decay at the rate vt/hh for the exposure time hh·cos q/v gives k = k0 + (1 − k0)·v/(v + vl·sin q)·exp(−vt·cos q/v). The step height cancels. -/
theorem partition_coefficient_from_step_and_terrace_factors (v vl vt hh q k0 : ℝ) (hv : 0 < v) (hvl : 0 < vl) (hvt : 0 < vt) (hhh : 0 < hh)
    (hq : 0 < q) (hk0 : 0 < k0) (hne : 1 + v / sin q / vl ≠ 0) (hne1 : sin q ≠ 0)
    (hne2 : v + vl * sin q ≠ 0) :
    k0 + ((k0 + v / sin q / vl) / (1 + v / sin q / vl) - k0) * exp ((-vt) * (hh * cos q / v) / hh) = k0 + (1 - k0) * v / (v + vl * sin q) * exp ((-vt) * cos q / v) := by
  grind

/-- At fixed tilt, the derivative of ln K = ln(v/(v + vl·sin q)) − vt·cos q/v with respect to the front speed v is vl·sin q/(v·(v + vl·sin q)) + vt·cos q/v². -/
theorem log_trapped_fraction_deriv_speed (v vl vt q : ℝ) (hv : 0 < v) (hvl : 0 < vl) (hvt : 0 < vt) (hq : 0 < q)
    (hne : v + vl * sin q ≠ 0) (hne1 : v * (v + vl * sin q) ≠ 0) :
    deriv (fun v ↦ log (v / (v + vl * sin q)) - vt * cos q / v) v = vl * sin q / (v * (v + vl * sin q)) + vt * cos q / v ^ 2 := by
  have hder : HasDerivAt (fun v ↦ log (v / (v + vl * sin q)) - vt * cos q / v) _ v :=
    (((hasDerivAt_id' _).fun_div ((hasDerivAt_id' _).add_const (vl * sin q)) hne).log (by positivity)).fun_sub ((hasDerivAt_const _ (vt * cos q)).fun_div (hasDerivAt_id' _) (by positivity))
  rw [hder.deriv]
  field_simp
  ring

/-- At fixed front speed, the derivative of ln K = ln(v/(v + vl·sin q)) − vt·cos q/v with respect to the tilt q is vt·sin q/v − vl·cos q/(v + vl·sin q). -/
theorem log_trapped_fraction_deriv_tilt (v vl vt q : ℝ) (hv : 0 < v) (hvl : 0 < vl) (hvt : 0 < vt) (hq : 0 < q)
    (hne : v + vl * sin q ≠ 0) :
    deriv (fun q ↦ log (v / (v + vl * sin q)) - vt * cos q / v) q = vt * sin q / v - vl * cos q / (v + vl * sin q) := by
  have hder : HasDerivAt (fun q ↦ log (v / (v + vl * sin q)) - vt * cos q / v) _ q :=
    (((hasDerivAt_const _ v).fun_div (((hasDerivAt_id' _).sin.const_mul vl).const_add v) hne).log (by positivity)).fun_sub (((hasDerivAt_id' _).cos.const_mul vt).div_const v)
  rw [hder.deriv]
  field_simp
  ring

end SoluteTrappingAtASolidificationFront
